import Mathlib

/-!
# Splitting an electromigration test between two temperatures with unequal log-lifetime widths

Cu lines are tested for electromigration at two temperatures. xl, xh and xv are 1/kT at the lower test, higher test and use temperature. Log-lifetimes are independent and normal, with mean linear in 1/kT. Their standard deviations (widths) at the lower and higher test temperature are s_lo = s̄(1+es) and s_hi = s̄(1−es), with mean width s̄ and asymmetry es.

The log median at use is estimated from the sample means as a·ȳ_lo − b·ȳ_hi, with a = (xv−xh)/(xl−xh) and b = (xv−xl)/(xl−xh). The lever is Ls = a+b, so a = (Ls+1)/2 and b = (Ls−1)/2.

With a fraction p of N lines at the lower temperature, the estimator's variance is [u²/p + v²/(1−p)]/N, where u = a·s_lo and v = b·s_hi. The best fraction is u/(u+v), giving the least variance (u+v)²/N. For equal widths s these become a/Ls and s²Ls²/N.
-/

open Real

namespace SplittingAnElectromigrationTestBetweenTwo

/-- The weights a and −b of the two sample means sum to one: a − b = 1. -/
theorem extrapolation_weights_sum_to_one (xh xl xv : ℝ) (hxh : 0 < xh) (hxl : 0 < xl) (hxv : 0 < xv) (hne : xl - xh ≠ 0) :
    (xv - xh) / (xl - xh) - (xv - xl) / (xl - xh) = 1 := by
  field_simp
  ring

/-- Applied to the values of 1/kT in the two tests, the weights return the value at the use temperature: a·xl − b·xh = xv. -/
theorem extrapolation_weights_return_use_inverse_temperature (xh xl xv : ℝ) (hxh : 0 < xh) (hxl : 0 < xl) (hxv : 0 < xv) (hne : xl - xh ≠ 0) :
    xl * (xv - xh) / (xl - xh) - xh * (xv - xl) / (xl - xh) = xv := by
  field_simp
  ring

/-- The lever a + b equals (2xv − xl − xh)/(xl − xh). -/
theorem lever_in_terms_of_inverse_temperatures (xh xl xv : ℝ) (hxh : 0 < xh) (hxl : 0 < xl) (hxv : 0 < xv) (hne : xl - xh ≠ 0) :
    (xv - xh) / (xl - xh) + (xv - xl) / (xl - xh) = (2 * xv - xl - xh) / (xl - xh) := by
  ring

/-- N times the variance of the estimator, u²/p + v²/(1 − p), equals (u + v)², which does not depend on the split, plus the term [u(1 − p) − vp]²/[p(1 − p)]. -/
theorem variance_completed_square (u v p : ℝ) (hu : 0 < u) (hv : 0 < v) (hp : 0 < p) (hne : 1 - p ≠ 0)
    (hne1 : p * (1 - p) ≠ 0) :
    u ^ 2 / p + v ^ 2 / (1 - p) = (u + v) ^ 2 + (u * (1 - p) - v * p) ^ 2 / (p * (1 - p)) := by
  field_simp
  ring

/-- For positive asymmetry, the weighted sum of widths a·s_lo + b·s_hi, in units of the mean width, equals Ls + es. -/
theorem weighted_width_sum_eq_lever_plus_asymmetry (es Ls : ℝ) (hes : 0 < es) (hLs : 0 < Ls) :
    (Ls + 1) / 2 * (1 + es) + (Ls - 1) / 2 * (1 - es) = Ls + es := by
  ring

/-- For positive asymmetry, the best fraction of lines at the lower temperature, a(1 + es)/(Ls + es), minus the equal-width fraction a/Ls is es(Ls² − 1)/[2Ls(Ls + es)]. -/
theorem shift_of_best_fraction (es Ls : ℝ) (hes : 0 < es) (hLs : 0 < Ls) :
    (Ls + 1) * (1 + es) / (2 * (Ls + es)) - (Ls + 1) / (2 * Ls) = es * (Ls ^ 2 - 1) / (2 * Ls * (Ls + es)) := by
  field_simp
  ring

/-- At es = 0, the derivative of the best fraction at the lower temperature with respect to the asymmetry is (1 − 1/Ls²)/2. -/
theorem best_fraction_slope_at_equal_widths (Ls : ℝ) (hLs : 0 < Ls) (hne : 2 * (Ls + 0) ≠ 0) :
    deriv (fun es ↦ (Ls + 1) * (1 + es) / (2 * (Ls + es))) 0 = (1 - 1 / Ls ^ 2) / 2 := by
  have hder : HasDerivAt (fun es ↦ (Ls + 1) * (1 + es) / (2 * (Ls + es))) _ 0 :=
    (((hasDerivAt_id' _).const_add 1).const_mul (Ls + 1)).fun_div (((hasDerivAt_id' _).const_add Ls).const_mul 2) (by positivity)
  rw [hder.deriv]
  field_simp
  ring

/-- The ratio (1 + es/Ls)² of the least variance to the equal-width variance evaluated at the mean width has derivative 2/Ls with respect to es at es = 0. -/
theorem variance_ratio_slope_with_mean_width_reference (Ls : ℝ) (hLs : 0 < Ls) :
    deriv (fun es ↦ (1 + es / Ls) ^ 2) 0 = 2 / Ls := by
  have hder : HasDerivAt (fun es ↦ (1 + es / Ls) ^ 2) _ 0 :=
    (((hasDerivAt_id' _).div_const Ls).const_add 1).fun_pow 2
  rw [hder.deriv]
  ring

/-- The ratio (1 + es/Ls)²/(1 − es)² of the least variance to the equal-width variance evaluated at the width of the hotter test has derivative 2(1 + 1/Ls) with respect to es at es = 0. -/
theorem variance_ratio_slope_with_hotter_width_reference (Ls : ℝ) (hLs : 0 < Ls) (hne : (1 - 0) ^ 2 ≠ 0) :
    deriv (fun es ↦ (1 + es / Ls) ^ 2 / (1 - es) ^ 2) 0 = 2 * (1 + 1 / Ls) := by
  have hder : HasDerivAt (fun es ↦ (1 + es / Ls) ^ 2 / (1 - es) ^ 2) _ 0 :=
    ((((hasDerivAt_id' _).div_const Ls).const_add 1).fun_pow 2).fun_div (((hasDerivAt_id' _).const_sub 1).fun_pow 2) (by positivity)
  rw [hder.deriv]
  ring

/-- If the equal-width fractions a/Ls and b/Ls are kept despite a positive asymmetry, the variance in units of s̄²/N is Ls² + 2·Ls·es + Ls²·es². -/
theorem variance_at_equal_width_split (es Ls : ℝ) (hes : 0 < es) (hLs : 0 < Ls) (hne : (Ls - 1) / (2 * Ls) ≠ 0) :
    ((Ls + 1) / 2 * (1 + es)) ^ 2 / ((Ls + 1) / (2 * Ls)) + ((Ls - 1) / 2 * (1 - es)) ^ 2 / ((Ls - 1) / (2 * Ls)) = Ls ^ 2 + 2 * Ls * es + Ls ^ 2 * es ^ 2 := by
  field_simp
  ring

/-- For positive asymmetry, the variance at the equal-width split differs from the least variance by the relative amount (Ls² − 1)·es²/(Ls + es)². -/
theorem relative_cost_of_keeping_equal_width_split (es Ls : ℝ) (hes : 0 < es) (hLs : 0 < Ls) :
    (Ls ^ 2 + 2 * Ls * es + Ls ^ 2 * es ^ 2) / (Ls + es) ^ 2 - 1 = (Ls ^ 2 - 1) * es ^ 2 / (Ls + es) ^ 2 := by
  field_simp
  ring

/-- For positive asymmetry, the factor es/(Ls + es), which appears in the shift of the best fraction and, squared, in the cost of keeping the equal-width split, has derivative Ls/(Ls + es)² with respect to es. -/
theorem derivative_of_asymmetry_factor (es Ls : ℝ) (hes : 0 < es) (hLs : 0 < Ls) :
    deriv (fun es ↦ es / (Ls + es)) es = Ls / (Ls + es) ^ 2 := by
  have hder : HasDerivAt (fun es ↦ es / (Ls + es)) _ es :=
    (hasDerivAt_id' _).fun_div ((hasDerivAt_id' _).const_add Ls) (by positivity)
  rw [hder.deriv]
  ring

end SplittingAnElectromigrationTestBetweenTwo
